import Mathlib

/-!
# Photon splitting and merging in a static magnetic field: coefficients and merging yield

Photons split or merge in a weak, uniform, static magnetic field, at one loop and low frequency (Heaviside–Lorentz units, ħ = c = 1). ms is the electron mass, al the fine-structure constant, and e = √(4π·al). The Euler–Heisenberg box and hexagon coefficients are A = e⁴/(360π²ms⁴) and C = e⁶/(630π²ms⁸). bt is the field component b transverse to the photons, divided by the critical field ms²/e.

For merging, an undepleted laser wave of electric amplitude E0 and angular frequency w/2, polarised along the field, crosses a field-filled slab of length Ls and cross-section Sa, producing perpendicularly polarised photons of angular frequency w. chi = 13Cb³ is the coupling, Vv the quantisation volume, and Pgold the number of merged photons per laser photon. Hypothesis ePgold takes Pgold to be the golden-rule rate, neglecting phase mismatch, divided by the laser photons' arrival rate Sa·E0²/w.
-/

open Real

namespace PhotonSplittingAndMergingInA

/-- The box coefficient A times the square of the transverse field b = bt·ms²/e equals al·bt²/(90π). -/
theorem box_coefficient_times_transverse_field_squared (ms al bt : ℝ) (hms : 0 < ms) (hal : 0 < al) (hbt : 0 < bt) :
    (√(4 * π * al)) ^ 4 / (360 * π ^ 2 * ms ^ 4) * (bt * ms ^ 2 / √(4 * π * al)) ^ 2 = al * bt ^ 2 / (90 * π) := by
  field_simp
  rw [Real.sq_sqrt (by positivity)]
  ring

/-- The square of the box coefficient divided by the hexagon coefficient is A²/C = 7·al/(360π). -/
theorem box_coefficient_squared_over_hexagon_coefficient (ms al : ℝ) (hms : 0 < ms) (hal : 0 < al) :
    ((√(4 * π * al)) ^ 4 / (360 * π ^ 2 * ms ^ 4)) ^ 2 / ((√(4 * π * al)) ^ 6 / (630 * π ^ 2 * ms ^ 8)) = 7 * al / (360 * π) := by
  field_simp
  rw [Real.sq_sqrt (by positivity)]
  ring

/-- The golden-rule expression for the number of merged photons per laser photon, with phase mismatch neglected, equals (w·chi·E0²·Ls/4)²/(2·E0²). The quantisation volume and the cross-section cancel. -/
theorem golden_rule_merging_yield_simplified (w E0 chi Ls Sa Vv Pgold : ℝ) (hw : 0 < w) (hE0 : 0 < E0) (hchi : 0 < chi) (hLs : 0 < Ls)
    (hSa : 0 < Sa) (hVv : 0 < Vv)
    (ePgold : Pgold = 2 * π * (chi * E0 ^ 2 / 4 * Sa * Ls) ^ 2 * w / (2 * Vv) * Vv / (2 * π * Sa) / (Sa * E0 ^ 2 / w)) :
    Pgold = (w * chi * E0 ^ 2 * Ls / 4) ^ 2 / (2 * E0 ^ 2) := by
  subst ePgold
  field_simp

/-- The golden-rule merging yield, with phase mismatch neglected, equals 15π·κ·I·Ls²/w³. Here I = E0²/2 is the laser intensity and κ = chi²·w⁵/(240π) is the attenuation coefficient for photon splitting at the merged frequency. -/
theorem merging_yield_in_terms_of_splitting_coefficient (w E0 chi Ls Sa Vv Pgold : ℝ) (hw : 0 < w) (hE0 : 0 < E0) (hchi : 0 < chi) (hLs : 0 < Ls)
    (hSa : 0 < Sa) (hVv : 0 < Vv)
    (ePgold : Pgold = 2 * π * (chi * E0 ^ 2 / 4 * Sa * Ls) ^ 2 * w / (2 * Vv) * Vv / (2 * π * Sa) / (Sa * E0 ^ 2 / w)) :
    Pgold = 15 * π * (chi ^ 2 * w ^ 5 / (240 * π)) * (E0 ^ 2 / 2) * Ls ^ 2 / w ^ 3 := by
  subst ePgold
  field_simp
  ring

end PhotonSplittingAndMergingInA
